import Mathlib

/-!
# Quasi-steady growth of glass on silicon by reduction of a dopant oxide

A planar glass grows on silicon at constant temperature as a dopant oxide (B₂O₃ or P₂O₅) diffuses through it and is reduced at the silicon, the only source of SiO₂. The glass has thickness y. The dopant oxide has constant diffusivity Dd, fixed concentration Cc at the outer surface, and concentration Cis on the glass side of the interface. It reacts at the rate kk·Cis per area, with kk a constant velocity. Nn is the number of its molecules consumed per volume of new glass.

Growth is quasi-steady: storage of dopant oxide in the glass is neglected, so the concentration profile is linear. The interface has resistance 1/kk and the glass y/Dd. Starting from bare silicon, the thickness at time t obeys y² + Aa·y = Bb·t, where Aa = 2·Dd/kk and Bb = 2·Dd·Cc/Nn, so y = (Aa/2)(√(1 + 4·Bb·t/Aa²) − 1).
-/

open Real

namespace QuasiSteadyGrowthOfGlassOn

/-- With the interface concentration Cis = Cc/(1 + kk·y/Dd), the diffusion flux Dd·(Cc − Cis)/y through the glass equals the reaction rate kk·Cis at the silicon. -/
theorem diffusion_flux_eq_reaction_rate (y Dd kk Cc Cis : ℝ) (hy : 0 < y) (hDd : 0 < Dd) (hkk : 0 < kk) (hCc : 0 < Cc)
    (eCis : Cis = Cc / (1 + kk * y / Dd)) :
    Dd * (Cc - Cis) / y = kk * Cis := by
  subst eCis
  field_simp
  ring

/-- With Cis = Cc/(1 + kk·y/Dd), the reaction rate kk·Cis equals the surface concentration Cc divided by the sum of the interface resistance 1/kk and the glass resistance y/Dd. -/
theorem reaction_rate_eq_surface_concentration_over_total_resistance (y Dd kk Cc Cis : ℝ) (hy : 0 < y) (hDd : 0 < Dd) (hkk : 0 < kk) (hCc : 0 < Cc)
    (eCis : Cis = Cc / (1 + kk * y / Dd)) :
    kk * Cis = Cc / (1 / kk + y / Dd) := by
  subst eCis
  field_simp

/-- At the time t = 3·Aa²/(4·Bb), the linear-parabolic growth law gives the thickness Aa/2. -/
theorem thickness_at_crossover_time (Aa Bb : ℝ) (hAa : 0 < Aa) (hBb : 0 < Bb) :
    Aa / 2 * (√(1 + 4 * Bb * (3 * Aa ^ 2 / (4 * Bb)) / Aa ^ 2) - 1) = Aa / 2 := by
  field_simp
  ring

/-- At the time t = 3·Dd·Nn/(2·kk²·Cc), the growth law with Aa = 2·Dd/kk and Bb = 2·Dd·Cc/Nn gives Dd/kk, the thickness at which glass and interface have equal resistance. -/
theorem thickness_at_crossover_time_in_physical_parameters (Dd kk Cc Nn : ℝ) (hDd : 0 < Dd) (hkk : 0 < kk) (hCc : 0 < Cc) (hNn : 0 < Nn) :
    2 * Dd / kk / 2 * (√(1 + 4 * (2 * Dd * Cc / Nn) * (3 * Dd * Nn / (2 * kk ^ 2 * Cc)) / (2 * Dd / kk) ^ 2) - 1) = Dd / kk := by
  field_simp
  ring

end QuasiSteadyGrowthOfGlassOn
